import Mathlib

/-!
# Channel resistance and series resistance of a MOSFET

An n-channel MOSFET, its body tied to the source terminal, carries a steady drain current ii at drain voltage vx. The channel is inverted from end to end, with inversion charge linear in the channel potential and uniform mobility. Resistances ra and rb join the source and drain terminals to the channel; they are taken as equal in the second and third theorems. gg is gate voltage minus threshold voltage, and mm is the body factor. ll is the mask length and dd the mask length minus the channel length. s1 is the slope of total resistance against ll at fixed gg. The series resistance is modelled as rr + cc·s1, with rr a constant resistance and cc a constant length. kk is mobility times gate capacitance per area times channel width, uu is the net drive gg − mm·vx/2, and de is a change of uu.
-/

open Real

namespace ChannelResistanceAndSeriesResistanceOf

/-- The overdrive minus the body factor times the mean potential of the two channel ends equals gg − mm·vx/2 minus the term mm·ii·(ra − rb)/2. -/
theorem net_drive_with_unequal_source_and_drain_resistances (gg mm vx ii ra rb : ℝ) (hgg : 0 < gg) (hmm : 0 < mm) (hvx : 0 < vx) (hii : 0 < ii)
    (hra : 0 < ra) (hrb : 0 < rb) :
    gg - mm * (ii * ra + vx - ii * rb) / 2 = gg - mm * vx / 2 - mm * ii * (ra - rb) / 2 := by
  ring

/-- With a series resistance rr + cc·s1, the total resistance is the same as with a series resistance rr and a length offset dd − cc. -/
theorem slope_proportional_series_resistance_acts_as_length_offset (cc rr s1 dd ll : ℝ) (hcc : 0 < cc) (hrr : 0 < rr) (hs1 : 0 < s1) (hdd : 0 < dd)
    (hll : 0 < ll) :
    rr + cc * s1 + s1 * (ll - dd) = rr + s1 * (ll - (dd - cc)) := by
  ring

/-- When the net drive is uu + de instead of uu at unchanged mobility, the channel resistance changes by −b·(ll − dd)·de/(uu + de), where b = 1/(kk·uu). -/
theorem channel_resistance_shift_from_net_drive_error (kk dd ll uu de : ℝ) (hkk : 0 < kk) (hdd : 0 < dd) (hll : 0 < ll) (huu : 0 < uu)
    (hde : 0 < de) :
    (ll - dd) / (kk * (uu + de)) - (ll - dd) / (kk * uu) = (-(1 / (kk * uu))) * (ll - dd) * de / (uu + de) := by
  field_simp
  ring

end ChannelResistanceAndSeriesResistanceOf
